import Mathlib

/-!
# Gate End Faces of a Fin Array as Added Channel Length

In a periodic array of transistor fins with pitch p, each fin has height y and thickness t. The gate covers both walls and the top of the fin, so the channel width is 2y + t. The gate rises a clearance d above the fin top and fills one pitch except where the fin passes through. With the oxide thickness left out, each of its two end faces has area p(y + d) − ty. Each face looks across a spacer of thickness w and permittivity b at a contact wall that covers it, with a uniform field between them. Both contacts are at signal ground, so both faces count. The gate capacitance per channel area is k. The added length is the length of channel that has the same capacitance as the two end faces together; lamS is its value at pitch p.
-/

open Real

namespace GateEndFacesOfAFin

/-- When the pitch is halved with all other parameters fixed, the new added length is half the old one minus b·t·y/(w·k·(2y + t)). -/
theorem added_length_at_half_pitch (y t p d b k w lamS : ℝ) (hy : 0 < y) (ht : 0 < t) (hp : 0 < p) (hd : 0 < d) (hb : 0 < b)
    (hk : 0 < k) (hw : 0 < w)
    (elamS : lamS = 2 * b * (p * (y + d) - t * y) / (w * k * (2 * y + t))) :
    2 * b * (p / 2 * (y + d) - t * y) / (w * k * (2 * y + t)) = lamS / 2 - b * t * y / (w * k * (2 * y + t)) := by
  subst elamS
  ring

/-- The ratio of the area of one gate end face to the channel width is (p − t)/2 plus a term that has the channel width in its denominator and a numerator free of the fin height. -/
theorem face_area_per_channel_width_eq (y t p d : ℝ) (hy : 0 < y) (ht : 0 < t) (hp : 0 < p) (hd : 0 < d) :
    (p * (y + d) - t * y) / (2 * y + t) = (p - t) / 2 + (p * d - t * (p - t) / 2) / (2 * y + t) := by
  field_simp
  ring

/-- The derivative of the added length with respect to the fin height, at fixed clearance, is 2b(t(p − t) − 2pd)/(w·k·(2y + t)²). -/
theorem deriv_added_length_wrt_fin_height (y t p d b k w : ℝ) (hy : 0 < y) (ht : 0 < t) (hp : 0 < p) (hd : 0 < d) (hb : 0 < b)
    (hk : 0 < k) (hw : 0 < w) :
    deriv (fun y ↦ 2 * b * (p * (y + d) - t * y) / (w * k * (2 * y + t))) y = 2 * b * (t * (p - t) - 2 * p * d) / (w * k * (2 * y + t) ^ 2) := by
  have hder : HasDerivAt (fun y ↦ 2 * b * (p * (y + d) - t * y) / (w * k * (2 * y + t))) _ y :=
    (((((hasDerivAt_id' _).add_const d).const_mul p).fun_sub ((hasDerivAt_id' _).const_mul t)).const_mul (2 * b)).fun_div ((((hasDerivAt_id' _).const_mul 2).add_const t).const_mul (w * k)) (by positivity)
  rw [hder.deriv]
  field_simp
  ring

end GateEndFacesOfAFin
